import Mathlib

/-!
# Exchange and correlation in the uniform electron gas: the Wigner and Hedin–Lundqvist forms

The system is a uniform, spin-unpolarised electron gas at zero temperature in a neutralising background, in Hartree atomic units. A sphere of radius r holds one electron on average, so the density is n = 3/(4πr³). With k the Fermi wave number, also n = k³/(3π²). The correlation energy per electron ε gives the correlation potential v = d(nε)/dn = ε − (r/3)dε/dr. Conversely, v fixes ε, given that nε vanishes with the density.

Two models are assumed. The Wigner energy is ε = −a/(r+b), with positive constants a and b. The Hedin–Lundqvist potential is v = −C·log(1+1/x), where x = r/A and C and A are positive constants. Its energy is ε = −3Cx³·I(1/x), where I(w) is the integral of u²·log(1+u) from 0 to w.
-/

open Real

namespace ExchangeAndCorrelationInTheUniform

/-- A term r³ in the correlation energy per electron contributes nothing to the correlation potential ε − (r/3)dε/dr. -/
theorem cubic_energy_term_gives_zero_potential (r : ℝ) (hr : 0 < r) :
    r ^ 3 - r / 3 * deriv (fun r ↦ r ^ 3) r = 0 := by
  have hder : HasDerivAt (fun r ↦ r ^ 3) _ r :=
    (hasDerivAt_id' _).fun_pow 3
  rw [hder.deriv]
  ring

/-- The exchange energy per volume, −k⁴/(4π³), divided by the density k³/(3π²) gives the exchange energy per electron, −3k/(4π). -/
theorem exchange_energy_per_electron_from_energy_per_volume (k : ℝ) (hk : 0 < k) :
    (-k ^ 4) / (4 * π ^ 3) / (k ^ 3 / (3 * π ^ 2)) = (-3) * k / (4 * π) := by
  field_simp

/-- For a uniform background sphere of radius r and charge +1, with electrostatic potential (3r² − s²)/(2r³) at distance s from the centre, the energy of an electron at s = 0 and the background's own energy 3/(5r) add up to −9/(10r). -/
theorem electron_and_background_energies_sum_to_sphere_energy (r : ℝ) (hr : 0 < r) :
    (-((3 * r ^ 2 - 0 ^ 2) / (2 * r ^ 3))) + 3 / (5 * r) = (-9) / (10 * r) := by
  field_simp
  ring

/-- For the Wigner energy ε = −a/(r+b), the correlation potential ε − (r/3)dε/dr equals −a(4r+3b)/(3(r+b)²). -/
theorem wigner_potential_from_wigner_energy (r a b : ℝ) (hr : 0 < r) (ha : 0 < a) (hb : 0 < b) :
    (-a) / (r + b) - r / 3 * deriv (fun r ↦ (-a) / (r + b)) r = (-a) * (4 * r + 3 * b) / (3 * (r + b) ^ 2) := by
  have hder : HasDerivAt (fun r ↦ (-a) / (r + b)) _ r :=
    (hasDerivAt_const _ (-a)).fun_div ((hasDerivAt_id' _).add_const b) (by positivity)
  rw [hder.deriv]
  field_simp
  ring

/-- The Wigner energy −a/(r+b) and the slope term −ar/(3(r+b)²) add up to the single fraction −a(4r+3b)/(3(r+b)²), the Wigner potential. -/
theorem wigner_energy_and_slope_term_combine (r a b : ℝ) (hr : 0 < r) (ha : 0 < a) (hb : 0 < b) :
    (-a) / (r + b) - a * r / (3 * (r + b) ^ 2) = (-a) * (4 * r + 3 * b) / (3 * (r + b) ^ 2) := by
  field_simp
  ring

/-- The Wigner energy ε = −a/(r+b) and the Wigner potential v = −a(4r+3b)/(3(r+b)²) satisfy d(ε/r³)/dr = −3v/r⁴. -/
theorem wigner_pair_satisfies_integrating_factor_equation (r a b : ℝ) (hr : 0 < r) (ha : 0 < a) (hb : 0 < b) :
    deriv (fun r ↦ (-a) / (r + b) / r ^ 3) r = (-3) * ((-a) * (4 * r + 3 * b) / (3 * (r + b) ^ 2)) / r ^ 4 := by
  have hder : HasDerivAt (fun r ↦ (-a) / (r + b) / r ^ 3) _ r :=
    ((hasDerivAt_const _ (-a)).fun_div ((hasDerivAt_id' _).add_const b) (by positivity)).fun_div ((hasDerivAt_id' _).fun_pow 3) (by positivity)
  rw [hder.deriv]
  field_simp
  ring

/-- The expression ((1+w³)/3)·log(1+w) − (w − w²/2 + w³/3)/3, taken as the value of I(w), is evaluated at w = 1/x and multiplied by 3x³. The result equals (1+x³)·log(1+1/x) + x/2 − x² − 1/3, the Hedin–Lundqvist energy per electron divided by −C. -/
theorem hedin_lundqvist_energy_expression_simplifies (x : ℝ) (hx : 0 < x) :
    3 * x ^ 3 * ((1 + (1 / x) ^ 3) / 3 * log (1 + 1 / x) - (1 / x - (1 / x) ^ 2 / 2 + (1 / x) ^ 3 / 3) / 3) = (1 + x ^ 3) * log (1 + 1 / x) + x / 2 - x ^ 2 - 1 / 3 := by
  field_simp
  ring

end ExchangeAndCorrelationInTheUniform
